import Mathlib

/-!
# Flory–Stockmayer percolation in an associating fluid: bond probability, cluster sizes and threshold

Hard spheres at number density ρ each carry f ≥ 3 bonding sites, and a site takes at most one bond. In Wertheim's first-order perturbation theory and the thermodynamic limit, sites bond independently with probability p, and finite clusters are trees. Mass action gives y = p/(1−p)², where y = νρΔ, Δ is the association strength, and ν is f for identical sites or f/2 for equal numbers of donors and acceptors. Below the percolation threshold p = 1/(f−1), the weight-average cluster size is 1 + fp/(1−(f−1)p) and the number-average size is 1/(1−fp/2). The probability x that the branch behind a given site is finite satisfies x = 1 − p + p·x^(f−1). These relations are taken as given. The theorems are algebraic steps from them, with f treated as real and denominators assumed nonzero.
-/

open Real

namespace FloryStockmayerPercolationInAnAssociating

/-- For y > 0, the bond probability p = 1 − 2/(1 + √(1 + 4y)) satisfies the mass-action law p/(1 − p)² = y. -/
theorem bond_probability_solves_mass_action (y : ℝ) (hy : 0 < y) (hne : (1 - (1 - 2 / (1 + √(1 + 4 * y)))) ^ 2 ≠ 0) :
    (1 - 2 / (1 + √(1 + 4 * y))) / (1 - (1 - 2 / (1 + √(1 + 4 * y)))) ^ 2 = y := by
  grind

/-- The expression 1 + fp/(1 − (f − 1)p) for the weight-average cluster size equals (1 + p)/(1 − (f − 1)p). -/
theorem weight_average_cluster_size_as_single_fraction (p f : ℝ) (hp : 0 < p) (hf : 0 < f) (hne : 1 - (f - 1) * p ≠ 0) :
    1 + f * p / (1 - (f - 1) * p) = (1 + p) / (1 - (f - 1) * p) := by
  grind

/-- At the percolation threshold p = 1/(f − 1), the number-average cluster size 1/(1 − fp/2) equals 2(f − 1)/(f − 2). -/
theorem number_average_cluster_size_at_threshold (f : ℝ) (hf : 0 < f) (hne : 1 - f * (1 / (f - 1)) / 2 ≠ 0) (hne1 : f - 1 ≠ 0)
    (hne2 : f - 2 ≠ 0) :
    1 / (1 - f * (1 / (f - 1)) / 2) = 2 * (f - 1) / (f - 2) := by
  grind

/-- For four sites per molecule, the difference 1 − p + px³ − x between the two sides of the equation for the finite-branch probability x factors as (x − 1)(px² + px + p − 1). -/
theorem finite_branch_equation_factors_for_four_sites (p x : ℝ) (hp : 0 < p) (hx : 0 < x) :
    1 - p + p * x ^ 3 - x = (x - 1) * (p * x ^ 2 + p * x + p - 1) := by
  ring

/-- At the percolation threshold p = 1/(f − 1), the mass-action ratio p/(1 − p)² equals (f − 1)/(f − 2)². -/
theorem mass_action_ratio_at_threshold (f : ℝ) (hf : 0 < f) (hne : (1 - 1 / (f - 1)) ^ 2 ≠ 0) (hne1 : f - 1 ≠ 0)
    (hne2 : (f - 2) ^ 2 ≠ 0) :
    1 / (f - 1) / (1 - 1 / (f - 1)) ^ 2 = (f - 1) / (f - 2) ^ 2 := by
  field_simp
  ring

end FloryStockmayerPercolationInAnAssociating
